import Mathlib

/-!
# Electron Loss in the Afterglow of an Electronegative Plasma

The power of an SF₆ plasma is switched off at time zero, and ionisation and detachment stop. Electrons attach with constant frequency A, and positive ions are lost to the walls with constant frequency L. All ions are singly charged. The negative ions are trapped, and their density M is held constant. E0 is the initial electron density and t the time since switch-off.

The electron density ne belongs to a quasineutral model with no net wall current. Negative ions far outnumber electrons, so the positive-ion density is replaced by M and electrons reach the walls at the rate L·M per unit volume, as long as any remain.

The charge density rho, positive ions minus negative ions minus electrons in units of the elementary charge, belongs to a faulty model in which electrons also have the wall-loss frequency L. There quasineutrality fails.
-/

open Real

namespace ElectronLossInTheAfterglowOf

/-- The charge density rho = −M·(1 − exp(−L·t)) satisfies the charge balance d(rho)/dt = −L·(M + rho). -/
theorem charge_density_satisfies_balance_for_equal_wall_loss_frequencies (t L M rho : ℝ) (ht : 0 < t) (hL : 0 < L) (hM : 0 < M)
    (erho : rho = (-M) * (1 - exp ((-L) * t))) :
    deriv (fun t ↦ (-M) * (1 - exp ((-L) * t))) t = (-L) * (M + rho) := by
  subst erho
  have hder : HasDerivAt (fun t ↦ (-M) * (1 - exp ((-L) * t))) _ t :=
    (((hasDerivAt_id' _).const_mul (-L)).exp.const_sub 1).const_mul (-M)
  rw [hder.deriv]
  ring

/-- The electron density ne = (E0 + L·M/A)·exp(−A·t) − L·M/A satisfies the rate equation d(ne)/dt = −A·ne − L·M, with one loss term for attachment and one for the walls. -/
theorem electron_density_satisfies_attachment_and_wall_loss_balance (t A L E0 M ne : ℝ) (ht : 0 < t) (hA : 0 < A) (hL : 0 < L) (hE0 : 0 < E0) (hM : 0 < M)
    (ene : ne = (E0 + L * M / A) * exp ((-A) * t) - L * M / A) :
    deriv (fun t ↦ (E0 + L * M / A) * exp ((-A) * t) - L * M / A) t = (-A) * ne - L * M := by
  subst ene
  have hder : HasDerivAt (fun t ↦ (E0 + L * M / A) * exp ((-A) * t) - L * M / A) _ t :=
    (((hasDerivAt_id' _).const_mul (-A)).exp.const_mul (E0 + L * M / A)).sub_const (L * M / A)
  rw [hder.deriv]
  field_simp
  ring

/-- At time zero, the expression for the electron density takes the initial value E0. -/
theorem electron_density_at_switch_off_eq_initial_density (A L E0 M : ℝ) (hA : 0 < A) (hL : 0 < L) (hE0 : 0 < E0) (hM : 0 < M) :
    (E0 + L * M / A) * exp ((-A) * 0) - L * M / A = E0 := by
  norm_num

end ElectronLossInTheAfterglowOf
